import Mathlib

/-!
# Strain relaxation of a (001) film by threading glide with unequal misfit arrays

Two families of threading dislocations relax a compressed (001) film by δ₁, δ₂ along orthogonal ⟨110⟩ axes. Each family's relaxation rate is bes × density × speed, where bes is the in-plane Burgers component normal to the misfit line. The constant densities are rs·(1±et)/2 (total rs, imbalance et). The speeds are va, vb in general, and vone, vtwo = mus·Mm·(uu ∓ k·DD) for forward glide proportional to force. Here mus is the mobility, Mm the biaxial modulus, k = 2C₄₄/Mm, DD = (δ₁−δ₂)/2 the anisotropy, and uu = δ_eq−δ, with mean relaxation δ = (δ₁+δ₂)/2 and equilibrium relaxation δ_eq. Time ss, in units of 2/(rs·bes·mus·Mm), starts from the unrelaxed film. Usy and Dsy are closed forms for uu/δ_eq and DD/δ_eq, with gsy = (1−k)/2 and qsy = √(gsy²+k·et²). To first order in et, DD/uu = et·Gsy.
-/

open Real

namespace StrainRelaxationOfAFilmBy

/-- The mean relaxation rate of the two families is the equal-array rate rs·bes·v/2, with v = (va + vb)/2, times the factor 1 + et·(va − vb)/(va + vb). -/
theorem mean_rate_eq_equal_array_rate_mul_factor (rs bes va vb et : ℝ) (hrs : 0 < rs) (hbes : 0 < bes) (hva : 0 < va) (hvb : 0 < vb)
    (het : 0 < et) :
    bes / 2 * (rs * (1 + et) / 2 * va + rs * (1 - et) / 2 * vb) = rs * bes * ((va + vb) / 2) / 2 * (1 + et * (va - vb) / (va + vb)) := by
  field_simp
  ring

/-- With the linear glide law, the mean relaxation rate is (rs·bes·mus·Mm/2)·(uu − et·k·DD). -/
theorem mean_rate_under_linear_glide (rs bes mus Mm uu DD k et vone vtwo : ℝ) (hrs : 0 < rs) (hbes : 0 < bes) (hmus : 0 < mus)
    (hMm : 0 < Mm) (huu : 0 < uu) (hDD : 0 < DD) (hk : 0 < k) (het : 0 < et)
    (evone : vone = mus * Mm * (uu - k * DD)) (evtwo : vtwo = mus * Mm * (uu + k * DD)) :
    bes / 2 * (rs * (1 + et) / 2 * vone + rs * (1 - et) / 2 * vtwo) = rs * bes * mus * Mm / 2 * (uu - et * k * DD) := by
  subst evtwo evone
  ring

/-- With the linear glide law, half the difference between the relaxation rates of the two families is (rs·bes·mus·Mm/2)·(et·uu − k·DD). -/
theorem anisotropy_rate_under_linear_glide (rs bes mus Mm uu DD k et vone vtwo : ℝ) (hrs : 0 < rs) (hbes : 0 < bes) (hmus : 0 < mus)
    (hMm : 0 < Mm) (huu : 0 < uu) (hDD : 0 < DD) (hk : 0 < k) (het : 0 < et)
    (evone : vone = mus * Mm * (uu - k * DD)) (evtwo : vtwo = mus * Mm * (uu + k * DD)) :
    bes / 2 * (rs * (1 + et) / 2 * vone - rs * (1 - et) / 2 * vtwo) = rs * bes * mus * Mm / 2 * (et * uu - k * DD) := by
  subst evtwo evone
  ring

/-- For k ≠ 1, the function Gsy = (exp((1 − k)·ss) − 1)/(1 − k) has derivative 1 + (1 − k)·Gsy with respect to the scaled time ss. -/
theorem first_order_anisotropy_coefficient_satisfies_ode (ss k Gsy : ℝ) (hss : 0 < ss) (hk : 0 < k) (hne : 1 - k ≠ 0)
    (eGsy : Gsy = (exp ((1 - k) * ss) - 1) / (1 - k)) :
    deriv (fun ss ↦ (exp ((1 - k) * ss) - 1) / (1 - k)) ss = 1 + (1 - k) * Gsy := by
  subst eGsy
  have hder : HasDerivAt (fun ss ↦ (exp ((1 - k) * ss) - 1) / (1 - k)) _ ss :=
    (((hasDerivAt_id' _).const_mul (1 - k)).exp.sub_const 1).div_const (1 - k)
  rw [hder.deriv]
  field_simp
  ring

/-- The closed form Usy for the scaled remaining relaxation has derivative −Usy + et·k·Dsy with respect to the scaled time ss. -/
theorem remaining_relaxation_closed_form_satisfies_ode (ss k et gsy qsy Dsy Usy : ℝ) (hss : 0 < ss) (hk : 0 < k) (het : 0 < et) (hne : qsy ≠ 0)
    (hne1 : √(((1 - k) / 2) ^ 2 + k * et ^ 2) ≠ 0) (egsy : gsy = (1 - k) / 2)
    (eqsy : qsy = √(gsy ^ 2 + k * et ^ 2))
    (eDsy : Dsy = exp ((-(1 + k)) * ss / 2) * et / qsy * sinh (qsy * ss))
    (eUsy : Usy = exp ((-(1 + k)) * ss / 2) * (cosh (qsy * ss) - gsy / qsy * sinh (qsy * ss))) :
    deriv (fun ss ↦ exp ((-(1 + k)) * ss / 2) * (cosh (√(((1 - k) / 2) ^ 2 + k * et ^ 2) * ss) - (1 - k) / 2 / √(((1 - k) / 2) ^ 2 + k * et ^ 2) * sinh (√(((1 - k) / 2) ^ 2 + k * et ^ 2) * ss))) ss = (-Usy) + et * k * Dsy := by
  subst eUsy eDsy eqsy egsy
  have hder : HasDerivAt (fun ss ↦ exp ((-(1 + k)) * ss / 2) * (cosh (√(((1 - k) / 2) ^ 2 + k * et ^ 2) * ss) - (1 - k) / 2 / √(((1 - k) / 2) ^ 2 + k * et ^ 2) * sinh (√(((1 - k) / 2) ^ 2 + k * et ^ 2) * ss))) _ ss :=
    (((hasDerivAt_id' _).const_mul (-(1 + k))).div_const 2).exp.fun_mul (((hasDerivAt_id' _).const_mul (√(((1 - k) / 2) ^ 2 + k * et ^ 2))).cosh.fun_sub (((hasDerivAt_id' _).const_mul (√(((1 - k) / 2) ^ 2 + k * et ^ 2))).sinh.const_mul ((1 - k) / 2 / √(((1 - k) / 2) ^ 2 + k * et ^ 2))))
  rw [hder.deriv]
  grind

/-- The closed form Dsy for the scaled strain anisotropy has derivative et·Usy − k·Dsy with respect to the scaled time ss. -/
theorem anisotropy_closed_form_satisfies_ode (ss k et gsy qsy Dsy Usy : ℝ) (hss : 0 < ss) (hk : 0 < k) (het : 0 < et) (hne : qsy ≠ 0)
    (hne1 : √(((1 - k) / 2) ^ 2 + k * et ^ 2) ≠ 0) (egsy : gsy = (1 - k) / 2)
    (eqsy : qsy = √(gsy ^ 2 + k * et ^ 2))
    (eDsy : Dsy = exp ((-(1 + k)) * ss / 2) * et / qsy * sinh (qsy * ss))
    (eUsy : Usy = exp ((-(1 + k)) * ss / 2) * (cosh (qsy * ss) - gsy / qsy * sinh (qsy * ss))) :
    deriv (fun ss ↦ exp ((-(1 + k)) * ss / 2) * et / √(((1 - k) / 2) ^ 2 + k * et ^ 2) * sinh (√(((1 - k) / 2) ^ 2 + k * et ^ 2) * ss)) ss = et * Usy - k * Dsy := by
  subst eUsy eDsy eqsy egsy
  have hder : HasDerivAt (fun ss ↦ exp ((-(1 + k)) * ss / 2) * et / √(((1 - k) / 2) ^ 2 + k * et ^ 2) * sinh (√(((1 - k) / 2) ^ 2 + k * et ^ 2) * ss)) _ ss :=
    (((((hasDerivAt_id' _).const_mul (-(1 + k))).div_const 2).exp.mul_const et).div_const (√(((1 - k) / 2) ^ 2 + k * et ^ 2))).fun_mul ((hasDerivAt_id' _).const_mul (√(((1 - k) / 2) ^ 2 + k * et ^ 2))).sinh
  rw [hder.deriv]
  field_simp
  ring

/-- The difference of squares (gsy + k·et)² − qsy² equals k·et·(1 − k)·(1 − et). -/
theorem glide_end_difference_of_squares_factorizes (k et gsy qsy : ℝ) (hk : 0 < k) (het : 0 < et) (egsy : gsy = (1 - k) / 2)
    (eqsy : qsy = √(gsy ^ 2 + k * et ^ 2)) :
    (gsy + k * et) ^ 2 - qsy ^ 2 = k * et * (1 - k) * (1 - et) := by
  subst eqsy egsy
  rw [Real.sq_sqrt (by positivity)]
  ring

/-- With the linear glide law, the relaxation rate along the axis of the majority family is the equal-array rate rs·bes·mus·Mm·uu/2 times (1 + et)·(1 − k·DD/uu). -/
theorem majority_axis_rate_under_linear_glide (rs bes mus Mm uu DD k et vone : ℝ) (hrs : 0 < rs) (hbes : 0 < bes) (hmus : 0 < mus)
    (hMm : 0 < Mm) (huu : 0 < uu) (hDD : 0 < DD) (hk : 0 < k) (het : 0 < et)
    (evone : vone = mus * Mm * (uu - k * DD)) :
    bes * rs * (1 + et) / 2 * vone = rs * bes * mus * Mm * uu / 2 * (1 + et) * (1 - k * DD / uu) := by
  subst evone
  field_simp

/-- With the linear glide law, the relaxation rate along the axis of the minority family is the equal-array rate rs·bes·mus·Mm·uu/2 times (1 − et)·(1 + k·DD/uu). -/
theorem minority_axis_rate_under_linear_glide (rs bes mus Mm uu DD k et vtwo : ℝ) (hrs : 0 < rs) (hbes : 0 < bes) (hmus : 0 < mus)
    (hMm : 0 < Mm) (huu : 0 < uu) (hDD : 0 < DD) (hk : 0 < k) (het : 0 < et)
    (evtwo : vtwo = mus * Mm * (uu + k * DD)) :
    bes * rs * (1 - et) / 2 * vtwo = rs * bes * mus * Mm * uu / 2 * (1 - et) * (1 + k * DD / uu) := by
  subst evtwo
  field_simp

/-- With DD/uu replaced by et·Gsy, the rate factor along the majority axis is (1 + et)·(1 − k·et·Gsy). At fixed ss and for k ≠ 1, its derivative with respect to the imbalance et at et = 0 is 1 − k·Gsy. -/
theorem majority_axis_factor_slope_at_zero_imbalance (ss k Gsy : ℝ) (hss : 0 < ss) (hk : 0 < k) (hne : 1 - k ≠ 0)
    (eGsy : Gsy = (exp ((1 - k) * ss) - 1) / (1 - k)) :
    deriv (fun et ↦ (1 + et) * (1 - k * et * ((exp ((1 - k) * ss) - 1) / (1 - k)))) 0 = 1 - k * Gsy := by
  subst eGsy
  have hder : HasDerivAt (fun et ↦ (1 + et) * (1 - k * et * ((exp ((1 - k) * ss) - 1) / (1 - k)))) _ 0 :=
    ((hasDerivAt_id' _).const_add 1).fun_mul ((((hasDerivAt_id' _).const_mul k).mul_const ((exp ((1 - k) * ss) - 1) / (1 - k))).const_sub 1)
  rw [hder.deriv]
  ring

end StrainRelaxationOfAFilmBy
